import Mathlib

/-!
# ENDOR: hyperfine enhancement of the rf field and the error of the scalar formula

In ENDOR, a spin-1/2 nucleus is hyperfine-coupled to a spin-1/2 electron whose dominant Zeeman interaction keeps its spin projection mS along the total field. The static field B₀ lies along z. A perpendicular rf field of instantaneous value ep·B₀ makes the angle ph with x. Here x, y, z are hyperfine principal axes, Ax and Az are principal values in frequency units, and vI = −γₙB₀/2π is the signed nuclear Zeeman frequency. The effective field is the vector multiplying the nuclear spin in H/h.

An axial tensor with isotropic part aa and anisotropy tt has principal values aa + 2·tt (parallel) and aa − tt (perpendicular). With K = vI + mS·(principal value) and both fields along principal axes, the rf enhancement is |K/vI|, with K taken along the rf field. The scalar formula, valid for isotropic coupling, takes K along the static field instead.
-/

open Real

namespace EndorHyperfineEnhancementOfTheRf

/-- For positive vI, mS and Ax, the x component of the effective field on the nucleus has derivative (vI + mS·Ax)·cos ph with respect to the relative rf field ep at ep = 0. -/
theorem effective_field_x_slope_in_rf_field (ph vI mS Ax : ℝ) (hvI : 0 < vI) (hmS : 0 < mS) (hAx : 0 < Ax) (hne : √(1 + 0 ^ 2) ≠ 0) :
    deriv (fun ep ↦ vI * ep * cos ph + mS * Ax * ep * cos ph / √(1 + ep ^ 2)) 0 = (vI + mS * Ax) * cos ph := by
  have hder : HasDerivAt (fun ep ↦ vI * ep * cos ph + mS * Ax * ep * cos ph / √(1 + ep ^ 2)) _ 0 :=
    (((hasDerivAt_id' _).const_mul vI).mul_const (cos ph)).fun_add ((((hasDerivAt_id' _).const_mul (mS * Ax)).mul_const (cos ph)).fun_div ((((hasDerivAt_id' _).fun_pow 2).const_add 1).sqrt (by positivity)) (by positivity))
  rw [hder.deriv]
  ring

/-- For positive vI, mS and Az, the component of the effective field along the static field, vI + mS·Az/√(1 + ep²), has zero derivative with respect to ep at ep = 0. -/
theorem effective_field_z_unchanged_to_first_order_in_rf_field (vI mS Az : ℝ) (hvI : 0 < vI) (hmS : 0 < mS) (hAz : 0 < Az) (hne : √(1 + 0 ^ 2) ≠ 0) :
    deriv (fun ep ↦ vI + mS * Az / √(1 + ep ^ 2)) 0 = 0 := by
  have hder : HasDerivAt (fun ep ↦ vI + mS * Az / √(1 + ep ^ 2)) _ 0 :=
    ((hasDerivAt_const _ (mS * Az)).fun_div ((((hasDerivAt_id' _).fun_pow 2).const_add 1).sqrt (by positivity)) (by positivity)).const_add vI
  rw [hder.deriv]
  ring

/-- With the static field along the symmetry axis and vI, mS, aa positive, the relative error K∥/K⊥ − 1 of the scalar formula has derivative 3·mS/(vI + mS·aa) with respect to the anisotropy tt at tt = 0. -/
theorem scalar_formula_error_slope_static_field_along_axis (vI mS aa : ℝ) (hvI : 0 < vI) (hmS : 0 < mS) (haa : 0 < aa)
    (hne : vI + mS * (aa - 0) ≠ 0) :
    deriv (fun tt ↦ (vI + mS * (aa + 2 * tt)) / (vI + mS * (aa - tt)) - 1) 0 = 3 * mS / (vI + mS * aa) := by
  have hder : HasDerivAt (fun tt ↦ (vI + mS * (aa + 2 * tt)) / (vI + mS * (aa - tt)) - 1) _ 0 :=
    ((((((hasDerivAt_id' _).const_mul 2).const_add aa).const_mul mS).const_add vI).fun_div ((((hasDerivAt_id' _).const_sub aa).const_mul mS).const_add vI) (by positivity)).sub_const 1
  rw [hder.deriv]
  field_simp
  ring

/-- With the rf field along the symmetry axis and vI, mS, aa positive, the relative error K⊥/K∥ − 1 of the scalar formula has derivative −3·mS/(vI + mS·aa) with respect to the anisotropy tt at tt = 0. -/
theorem scalar_formula_error_slope_rf_field_along_axis (vI mS aa : ℝ) (hvI : 0 < vI) (hmS : 0 < mS) (haa : 0 < aa)
    (hne : vI + mS * (aa + 2 * 0) ≠ 0) :
    deriv (fun tt ↦ (vI + mS * (aa - tt)) / (vI + mS * (aa + 2 * tt)) - 1) 0 = (-3) * mS / (vI + mS * aa) := by
  have hder : HasDerivAt (fun tt ↦ (vI + mS * (aa - tt)) / (vI + mS * (aa + 2 * tt)) - 1) _ 0 :=
    (((((hasDerivAt_id' _).const_sub aa).const_mul mS).const_add vI).fun_div (((((hasDerivAt_id' _).const_mul 2).const_add aa).const_mul mS).const_add vI) (by positivity)).sub_const 1
  rw [hder.deriv]
  field_simp
  ring

end EndorHyperfineEnhancementOfTheRf
